import Mathlib

/-!
# Linewidth bias in a two-signal grating fit with a wrongly fixed resist index

A grating of rectangular, lossless resist lines in vacuum (width w0, pitch L, refractive index n) is treated in the quasi-static limit. With f = w0/L, the relative permittivities for fields along and across the lines obey ε∥ = 1−f+f·n² and 1/ε⊥ = 1−f+f/n². The noise-free signals are sa = ε∥−1 and sb = 1−1/ε⊥. Their readings have independent errors with standard deviations s1 and σ₂, and rho = s1²/σ₂². The width is fitted by minimising χ², the inverse-variance weighted sum of squared residuals, with the index fixed at a possibly wrong value m. For noise-free signals the fitted width is wfit, and rat = wfit/w0. Sgen is the slope of the bias wfit−w0 with respect to m at m = n; Sone and Stwo are the corresponding slopes when sa or sb, respectively, is fitted alone.
-/

open Real

namespace LinewidthBiasInATwoSignal

/-- For a field along the lines, the signal ε∥ − 1 equals w0·(n² − 1)/L. -/
theorem parallel_signal_closed_form (n w0 L sa : ℝ) (hn : 0 < n) (hw0 : 0 < w0) (hL : 0 < L)
    (esa : sa = w0 * (n ^ 2 - 1) / L) :
    1 - w0 / L + w0 * n ^ 2 / L - 1 = sa := by
  subst esa
  ring

/-- For a field normal to the line walls, the signal 1 − 1/ε⊥ equals w0·(n² − 1)/(n²·L). -/
theorem perpendicular_signal_closed_form (n w0 L sb : ℝ) (hn : 0 < n) (hw0 : 0 < w0) (hL : 0 < L)
    (esb : sb = w0 * (n ^ 2 - 1) / (n ^ 2 * L)) :
    1 - (1 - w0 / L + w0 / (L * n ^ 2)) = sb := by
  subst esb
  field_simp
  ring

/-- The weighted least-squares formula for the width, with the index fixed at m and the noise-free signals inserted, gives w0·(n² − 1)/(m² − 1)·m²·(m²·n² + rho)/(n²·(m⁴ + rho)). -/
theorem fitted_width_closed_form (n m rho w0 L sa sb rat wfit : ℝ) (hn : 0 < n) (hm : 0 < m) (hrho : 0 < rho)
    (hw0 : 0 < w0) (hL : 0 < L) (hne : m ^ 2 - 1 ≠ 0)
    (hne1 : (m ^ 2 - 1) ^ 2 + rho * (1 - 1 / m ^ 2) ^ 2 ≠ 0)
    (esa : sa = w0 * (n ^ 2 - 1) / L) (esb : sb = w0 * (n ^ 2 - 1) / (n ^ 2 * L))
    (erat : rat = (n ^ 2 - 1) / (m ^ 2 - 1) * m ^ 2 * (m ^ 2 * n ^ 2 + rho) / (n ^ 2 * (m ^ 4 + rho)))
    (ewfit : wfit = w0 * rat) :
    L * ((m ^ 2 - 1) * sa + rho * (1 - 1 / m ^ 2) * sb) / ((m ^ 2 - 1) ^ 2 + rho * (1 - 1 / m ^ 2) ^ 2) = wfit := by
  subst ewfit erat esb esa
  field_simp

/-- At m = n, the closed form of the fitted width equals the true width w0. -/
theorem fitted_width_eq_true_width_at_correct_index (n rho w0 : ℝ) (hn : 0 < n) (hrho : 0 < rho) (hw0 : 0 < w0) (hne : n ^ 2 - 1 ≠ 0) :
    w0 * ((n ^ 2 - 1) / (n ^ 2 - 1) * n ^ 2 * (n ^ 2 * n ^ 2 + rho) / (n ^ 2 * (n ^ 4 + rho))) = w0 := by
  field_simp

/-- The expression w0·(−2n/(n² − 1) + 2/n − 2n³/(n⁴ + rho)) for the bias slope equals the single fraction −2·w0·(n⁶ + rho)/(n·(n² − 1)·(n⁴ + rho)). -/
theorem bias_slope_terms_combine_to_single_fraction (n rho w0 Sgen : ℝ) (hn : 0 < n) (hrho : 0 < rho) (hw0 : 0 < w0)
    (hne : n * (n ^ 2 - 1) * (n ^ 4 + rho) ≠ 0) (hne1 : n ^ 2 - 1 ≠ 0)
    (eSgen : Sgen = (-2) * w0 * (n ^ 6 + rho) / (n * (n ^ 2 - 1) * (n ^ 4 + rho))) :
    w0 * ((-2) * n / (n ^ 2 - 1) + 2 / n - 2 * n ^ 3 / (n ^ 4 + rho)) = Sgen := by
  subst eSgen
  field_simp
  ring

/-- The bias slope Sgen is the weighted mean of the single-signal slopes Sone = −2n·w0/(n² − 1) and Stwo = Sone/n², with weights n⁴ and rho. -/
theorem bias_slope_is_weighted_mean_of_single_signal_slopes (n rho w0 Sgen Sone Stwo : ℝ) (hn : 0 < n) (hrho : 0 < rho) (hw0 : 0 < w0)
    (hne : n * (n ^ 2 - 1) * (n ^ 4 + rho) ≠ 0) (hne1 : n ^ 2 - 1 ≠ 0)
    (eSgen : Sgen = (-2) * w0 * (n ^ 6 + rho) / (n * (n ^ 2 - 1) * (n ^ 4 + rho)))
    (eSone : Sone = (-2) * n * w0 / (n ^ 2 - 1)) (eStwo : Stwo = Sone / n ^ 2) :
    (n ^ 4 * Sone + rho * Stwo) / (n ^ 4 + rho) = Sgen := by
  subst eStwo eSone eSgen
  field_simp
  ring

/-- For noise-free signals, χ² at the fitted width wfit and the fixed index m equals rho·(w0/(L·s1))²·(n² − 1)²·(m² − n²)²/(n⁴·(m⁴ + rho)). -/
theorem noise_free_chi_squared_at_fitted_width (n m rho w0 L s1 rat wfit : ℝ) (hn : 0 < n) (hm : 0 < m) (hrho : 0 < rho) (hw0 : 0 < w0)
    (hL : 0 < L) (hs1 : 0 < s1) (hne : m ^ 2 - 1 ≠ 0)
    (erat : rat = (n ^ 2 - 1) / (m ^ 2 - 1) * m ^ 2 * (m ^ 2 * n ^ 2 + rho) / (n ^ 2 * (m ^ 4 + rho)))
    (ewfit : wfit = w0 * rat) :
    ((w0 * (n ^ 2 - 1) / L - wfit * (m ^ 2 - 1) / L) ^ 2 + rho * (w0 * (n ^ 2 - 1) / (n ^ 2 * L) - wfit * (1 - 1 / m ^ 2) / L) ^ 2) / s1 ^ 2 = rho * (w0 / (L * s1)) ^ 2 * (n ^ 2 - 1) ^ 2 * (m ^ 2 - n ^ 2) ^ 2 / (n ^ 4 * (m ^ 4 + rho)) := by
  subst ewfit erat
  field_simp
  ring

end LinewidthBiasInATwoSignal
